import Mathlib

/-!
# Orthonormalising orbitals: the modified Gram–Schmidt bound and the condition number of a random block

N orbitals in M > N orthonormal basis functions form a full-rank complex matrix A, factorised as A = QR. Its condition number κ is the largest singular value divided by the smallest. The loss of orthogonality is the spectral norm ‖1−Q†Q‖. Two results are taken as premises.

In the first theorem, w = cuκ, where u bounds the relative error of each floating-point operation and c depends polynomially on M and N. For w < 1, the Q computed by modified Gram–Schmidt lies within b = 2w/(1−w) of a matrix with orthonormal columns, so the loss is at most 2b+b².

In the second theorem, w is the aspect ratio N/M. For independent, identically distributed, zero-mean complex Gaussian entries and large M and N at fixed w < 1, κ = (1+√w)/(1−√w).
-/

open Real

namespace OrthonormalisingOrbitalsTheModifiedGramSchmidt

/-- For w = cuκ positive and different from 1, the expression 2b + b² that bounds the loss of orthogonality, evaluated at b = 2w/(1 − w), equals 4w/(1 − w)². -/
theorem modified_gram_schmidt_loss_bound_closed_form (w : ℝ) (hw : 0 < w) (hne : 1 - w ≠ 0) (hne1 : (1 - w) ^ 2 ≠ 0) :
    2 * (2 * w / (1 - w)) + (2 * w / (1 - w)) ^ 2 = 4 * w / (1 - w) ^ 2 := by
  field_simp
  ring

/-- For an aspect ratio w positive and different from 1, the expression (1 + √w)/(1 − √w) for the condition number of a Gaussian block equals (1 + √w)²/(1 − w). -/
theorem random_block_condition_number_rationalised_denominator (w : ℝ) (hw : 0 < w) (hne : 1 - √w ≠ 0) (hne1 : 1 - w ≠ 0) :
    (1 + √w) / (1 - √w) = (1 + √w) ^ 2 / (1 - w) := by
  grind

end OrthonormalisingOrbitalsTheModifiedGramSchmidt
